import Mathlib

/-!
# Upwind, central-difference and Scharfetter–Gummel drift–diffusion fluxes

Carriers of density n drift and diffuse in one dimension, without generation or recombination, with constant diffusion coefficient Dc > 0. The drift velocity is v > 0 (rightward), or −v for leftward drift; fluxes count positive to the right. The mesh step is s > 0, p = v·s/Dc is the cell Péclet number, and n0, n1, n2 are positive densities at consecutive nodes, from left to right.

The central-difference flux is velocity·(n0 + n1)/2 − Dc·(n1 − n0)/s; a > 0 is a factor rescaling its diffusion coefficient. The upwind flux replaces the mean density by the upstream one. The Scharfetter–Gummel flux, obtained by assuming constant flux within a cell, is (Dc/s)·(Bm·n0 − Bp·n1), where Bm = B(−p), Bp = B(p) and B(z) = z/(exp z − 1) is the Bernoulli function. The rightward and leftward hopping rates are wp = Dc·Bm/s² and wm = Dc·Bp/s².
-/

open Real

namespace UpwindCentralDifferenceAndScharfetterGummel

/-- For drift velocity v > 0, the upwind flux, whose upstream density is n0, equals the central-difference flux with diffusion coefficient Dc·(1 + p/2). -/
theorem upwind_flux_eq_central_with_added_diffusion_rightward (s Dc v n0 n1 p : ℝ) (hs : 0 < s) (hDc : 0 < Dc) (hv : 0 < v) (hn0 : 0 < n0)
    (hn1 : 0 < n1) (ep : p = v * s / Dc) :
    v * n0 - Dc * (n1 - n0) / s = v * (n0 + n1) / 2 - Dc * (1 + p / 2) * (n1 - n0) / s := by
  subst ep
  field_simp
  ring

/-- For drift velocity −v < 0, the upwind flux, whose upstream density is n1, equals the central-difference flux with diffusion coefficient Dc·(1 + p/2). -/
theorem upwind_flux_eq_central_with_added_diffusion_leftward (s Dc v n0 n1 p : ℝ) (hs : 0 < s) (hDc : 0 < Dc) (hv : 0 < v) (hn0 : 0 < n0)
    (hn1 : 0 < n1) (ep : p = v * s / Dc) :
    (-v) * n1 - Dc * (n1 - n0) / s = (-v) * (n0 + n1) / 2 - Dc * (1 + p / 2) * (n1 - n0) / s := by
  subst ep
  field_simp
  ring

/-- The central-difference flux with drift velocity v and diffusion coefficient a·Dc equals (Dc/s)·[(a + p/2)·n0 − (a − p/2)·n1]. -/
theorem central_flux_with_scaled_diffusion_in_peclet_form (s Dc v a n0 n1 p : ℝ) (hs : 0 < s) (hDc : 0 < Dc) (hv : 0 < v) (ha : 0 < a)
    (hn0 : 0 < n0) (hn1 : 0 < n1) (ep : p = v * s / Dc) :
    v * (n0 + n1) / 2 - a * Dc * (n1 - n0) / s = Dc / s * ((a + p / 2) * n0 - (a - p / 2) * n1) := by
  subst ep
  field_simp
  ring

/-- The Scharfetter–Gummel flux into the middle node from the left minus the flux out of it to the right, divided by the step s, equals the hopping gain wp·n0 + wm·n2 from its neighbours minus the loss (wp + wm)·n1. -/
theorem scharfetter_gummel_node_balance_in_hopping_form (s Dc v n0 n1 n2 p Bm Bp wm wp : ℝ) (hs : 0 < s) (hDc : 0 < Dc) (hv : 0 < v)
    (hn0 : 0 < n0) (hn1 : 0 < n1) (hn2 : 0 < n2) (hne : exp (-p) - 1 ≠ 0)
    (hne1 : exp p - 1 ≠ 0) (ep : p = v * s / Dc) (eBm : Bm = (-p) / (exp (-p) - 1))
    (eBp : Bp = p / (exp p - 1)) (ewm : wm = Dc * Bp / s ^ 2) (ewp : wp = Dc * Bm / s ^ 2) :
    (Dc / s * (Bm * n0 - Bp * n1) - Dc / s * (Bm * n1 - Bp * n2)) / s = wp * n0 + wm * n2 - (wp + wm) * n1 := by
  subst ewp ewm eBp eBm ep
  ring

end UpwindCentralDifferenceAndScharfetterGummel
